import Mathlib

/-!
# Langmuir rate law for MgO growth in a deep hole: pressure response and depletion

MgO grows in a deep hole from a magnesium diketonate A and water B. Both adsorb in equilibrium on the same sites, and the surface reaction is the slow step. With partial pressures p of A and q of B and adsorption constants Ka and Kb, the Langmuir coverages are θA = Ka·p/S and θB = Kb·q/S, where S = 1 + Ka·p + Kb·q. The growth rate is R = k·θA·θB, with rate constant k.

In the last two theorems, pressures and coverages are those at the mouth of the hole: a = Ka·p, b = Kb·q, and Rs is the rate there divided by k. Inside the hole, x is the local fractional depletion of A, and r is the fractional depletion of B divided by that of A, so the local pressures are p(1 − x) and q(1 − r·x).
-/

open Real

namespace LangmuirRateLawForMgoGrowth

/-- At constant water pressure q, the logarithmic response of the rate to the diketonate pressure p is p·∂ln(R/k)/∂p = 1 − 2θA. -/
theorem reaction_order_in_diketonate (p q Ka Kb : ℝ) (hp : 0 < p) (hq : 0 < q) (hKa : 0 < Ka) (hKb : 0 < Kb) :
    p * deriv (fun p ↦ log (Ka * Kb * p * q / (1 + Ka * p + Kb * q) ^ 2)) p = 1 - 2 * Ka * p / (1 + Ka * p + Kb * q) := by
  have hder : HasDerivAt (fun p ↦ log (Ka * Kb * p * q / (1 + Ka * p + Kb * q) ^ 2)) _ p :=
    ((((hasDerivAt_id' _).const_mul (Ka * Kb)).mul_const q).fun_div (((((hasDerivAt_id' _).const_mul Ka).const_add 1).add_const (Kb * q)).fun_pow 2) (by positivity)).log (by positivity)
  rw [hder.deriv]
  field_simp
  ring

/-- At constant diketonate pressure p, the logarithmic response of the rate to the water pressure q is q·∂ln(R/k)/∂q = 1 − 2θB. -/
theorem reaction_order_in_water (p q Ka Kb : ℝ) (hp : 0 < p) (hq : 0 < q) (hKa : 0 < Ka) (hKb : 0 < Kb) :
    q * deriv (fun q ↦ log (Ka * Kb * p * q / (1 + Ka * p + Kb * q) ^ 2)) q = 1 - 2 * Kb * q / (1 + Ka * p + Kb * q) := by
  have hder : HasDerivAt (fun q ↦ log (Ka * Kb * p * q / (1 + Ka * p + Kb * q) ^ 2)) _ q :=
    (((hasDerivAt_id' _).const_mul (Ka * Kb * p)).fun_div ((((hasDerivAt_id' _).const_mul Kb).const_add (1 + Ka * p)).fun_pow 2) (by positivity)).log (by positivity)
  rw [hder.deriv]
  field_simp
  ring

/-- With θA = a/(1 + a + b) and θB = b/(1 + a + b), the sum of the reaction orders weighted by relative depletion, (1 − 2θA) + r(1 − 2θB), equals [1 + r − (1 − r)(a − b)]/(1 + a + b). -/
theorem depletion_weighted_sum_of_reaction_orders (a b r : ℝ) (ha : 0 < a) (hb : 0 < b) (hr : 0 < r) :
    1 - 2 * a / (1 + a + b) + r * (1 - 2 * b / (1 + a + b)) = (1 + r - (1 - r) * (a - b)) / (1 + a + b) := by
  field_simp
  ring

/-- The rate at the depleted pressures p(1 − x) and q(1 − r·x), divided by the rate at the mouth, equals (1 − x)(1 − r·x)/[1 − (θA + r·θB)x]², provided the denominators are nonzero. The coverages θA and θB are those at the mouth. -/
theorem depleted_rate_relative_to_mouth (p q Ka Kb r x Rs : ℝ) (hp : 0 < p) (hq : 0 < q) (hKa : 0 < Ka) (hKb : 0 < Kb)
    (hr : 0 < r) (hx : 0 < x) (hne : (1 + Ka * p * (1 - x) + Kb * q * (1 - r * x)) ^ 2 ≠ 0)
    (hne1 : (1 - (Ka * p + r * Kb * q) / (1 + Ka * p + Kb * q) * x) ^ 2 ≠ 0)
    (eRs : Rs = Ka * Kb * p * q / (1 + Ka * p + Kb * q) ^ 2) :
    Ka * Kb * p * (1 - x) * q * (1 - r * x) / (1 + Ka * p * (1 - x) + Kb * q * (1 - r * x)) ^ 2 / Rs = (1 - x) * (1 - r * x) / (1 - (Ka * p + r * Kb * q) / (1 + Ka * p + Kb * q) * x) ^ 2 := by
  subst eRs
  field_simp
  ring

end LangmuirRateLawForMgoGrowth
